import Mathlib

/-!
# Electron orbits in a hemispherical energy analyser

An electron moves nonrelativistically between two concentric hemispheres, where its potential energy is −kap/r plus a constant. Its mass is ms and its angular momentum is Lz. Its orbit is 1/r = ms·kap/Lz² + A cos θ + B sin θ, where θ is the polar angle in the orbital plane and A and B are the coefficients of the cosine and sine terms.

The pass energy Eₚ is the kinetic energy on the circular orbit of radius R₀. The entrance slit plane is held at the potential that the spherical field has at R₀, and the field begins sharply there. The electron reaches this plane with kinetic energy Eₚ(1 + g) and enters the field at radius R₀(1 + x). Thus g is the relative deviation from the pass energy, and x is the radial offset from R₀ divided by R₀.
-/

open Real

namespace ElectronOrbitsInAHemisphericalEnergy

/-- The values of 1/r on the orbit at θ = 0 and θ = π add up to 2·ms·kap/Lz². -/
theorem inverse_radii_half_turn_apart_sum (ms kap Lz A B : ℝ) (hms : 0 < ms) (hkap : 0 < kap) (hLz : 0 < Lz) (hA : 0 < A)
    (hB : 0 < B) :
    ms * kap / Lz ^ 2 + A * cos 0 + B * sin 0 + (ms * kap / Lz ^ 2 + A * cos π + B * sin π) = 2 * ms * kap / Lz ^ 2 := by
  simp
  ring

/-- The square of the entrance radius times the kinetic energy just inside the field, in units of R₀²Eₚ, equals 1 − x² + g(1 + x)². -/
theorem entrance_radius_sq_mul_kinetic_energy (x g : ℝ) (hx : 0 < x) (hg : 0 < g) :
    (1 + x) ^ 2 * (1 + g - 2 * (1 - 1 / (1 + x))) = 1 - x ^ 2 + g * (1 + x) ^ 2 := by
  field_simp
  ring

end ElectronOrbitsInAHemisphericalEnergy
